import Mathlib

/-!
# Top-plane width and adatom exchange lengths for faceted growth in a mask window

A crystal grows in a stripe mask window of width ws, bounded by a flat top plane and two mirror-image facets tilted by angle As. For constant normal growth rates sT (top) and sF (facets), at time ts the height is sT·ts, the facet length L = sT·ts/sin As and the top width bt.

With adatom exchange across the edges (fast diffusion, no desorption, quasi-steady populations), the rates vary. Then rs is the facet-to-top rate ratio for infinitely wide planes, ks = cos As − rs, and pT, pF are the exchange lengths (edge-crossing velocity times incorporation time) of top and facet. Lams = rs·pF − pT is positive for net flow towards the top; etas = (ks+rs)·pF − pT and bcs = 2·rs·etas/ks are auxiliary lengths. With top width b and Gs = 1/L + 2·rs/b, the shape equation db/dL = −2(ks+etas·Gs)/(1+pF·Gs) is taken as given.
-/

open Real

namespace TopPlaneWidthAndAdatomExchange

/-- For constant growth rates and top width bt = ws − 2(sT·ts·cos As − sF·ts)/sin As, the point at distance bt/2 from the window centre and height sT·ts lies on the facet plane that has advanced by sF·ts from the mask edge. -/
theorem top_edge_lies_on_facet_plane (ts sT sF ws As bt : ℝ) (hts : 0 < ts) (hsT : 0 < sT) (hsF : 0 < sF) (hws : 0 < ws)
    (hAs : 0 < As) (hne : sin As ≠ 0)
    (ebt : bt = ws - 2 * (sT * ts * cos As - sF * ts) / sin As) :
    (bt / 2 - ws / 2) * sin As + sT * ts * cos As = sF * ts := by
  subst ebt
  field_simp
  ring

/-- For constant growth rates, the time derivative of the top width divided by the rate sT/sin As at which a facet lengthens equals −2(cos As − sF/sT). -/
theorem top_width_change_per_facet_length (ts sT sF ws As : ℝ) (hts : 0 < ts) (hsT : 0 < sT) (hsF : 0 < sF) (hws : 0 < ws)
    (hAs : 0 < As) (hne : sT / sin As ≠ 0) (hne1 : sin As ≠ 0) :
    deriv (fun ts ↦ ws - 2 * (sT * ts * cos As - sF * ts) / sin As) ts / (sT / sin As) = (-2) * (cos As - sF / sT) := by
  have hder : HasDerivAt (fun ts ↦ ws - 2 * (sT * ts * cos As - sF * ts) / sin As) _ ts :=
    ((((((hasDerivAt_id' _).const_mul sT).mul_const (cos As)).fun_sub ((hasDerivAt_id' _).const_mul sF)).const_mul 2).div_const (sin As)).const_sub ws
  rw [hder.deriv]
  field_simp

/-- For constant growth rates, the cross-sectional area h(bt + h·cot As), with height h = sT·ts, has the time derivative sT·bt + 2·sF·L. This is the sum of growth rate times width over the top plane and the two facets. -/
theorem cross_section_area_growth_rate (ts sT sF ws As bt : ℝ) (hts : 0 < ts) (hsT : 0 < sT) (hsF : 0 < sF) (hws : 0 < ws)
    (hAs : 0 < As) (hne : sin As ≠ 0)
    (ebt : bt = ws - 2 * (sT * ts * cos As - sF * ts) / sin As) :
    deriv (fun ts ↦ sT * ts * (ws - 2 * (sT * ts * cos As - sF * ts) / sin As + sT * ts * cos As / sin As)) ts = sT * bt + 2 * sF * sT * ts / sin As := by
  subst ebt
  have hder : HasDerivAt (fun ts ↦ sT * ts * (ws - 2 * (sT * ts * cos As - sF * ts) / sin As + sT * ts * cos As / sin As)) _ ts :=
    ((hasDerivAt_id' _).const_mul sT).fun_mul ((((((((hasDerivAt_id' _).const_mul sT).mul_const (cos As)).fun_sub ((hasDerivAt_id' _).const_mul sF)).const_mul 2).div_const (sin As)).const_sub ws).fun_add ((((hasDerivAt_id' _).const_mul sT).mul_const (cos As)).div_const (sin As)))
  rw [hder.deriv]
  ring

/-- The length etas equals ks·pF plus the length Lams that sets the transfer of material across the edges. -/
theorem eta_in_terms_of_transfer_length (rs ks pT pF Lams etas : ℝ) (hrs : 0 < rs) (hks : 0 < ks) (hpT : 0 < pT) (hpF : 0 < pF)
    (eLams : Lams = rs * pF - pT) (eetas : etas = (ks + rs) * pF - pT) :
    etas = ks * pF + Lams := by
  subst eetas eLams
  ring

/-- The difference between the lengths bcs and 2·rs·pF equals 2·rs·Lams/ks. -/
theorem bc_offset_proportional_to_transfer_length (rs ks pT pF Lams etas bcs : ℝ) (hrs : 0 < rs) (hks : 0 < ks) (hpT : 0 < pT)
    (hpF : 0 < pF) (eLams : Lams = rs * pF - pT) (eetas : etas = (ks + rs) * pF - pT)
    (ebcs : bcs = 2 * rs * etas / ks) :
    bcs - 2 * rs * pF = 2 * rs * Lams / ks := by
  subst ebcs eetas eLams
  field_simp
  ring

/-- The expression etas·bcs + rs·pF²·db/dL, the numerator of the term left over when the variables of the shape equation are separated, equals Lams·(bcs + 2·rs·pF/(1 + pF·Gs)) once the shape equation is inserted for db/dL. -/
theorem remainder_numerator_factors_through_transfer_length (rs ks pT pF Gs Lams etas bcs : ℝ) (hrs : 0 < rs) (hks : 0 < ks) (hpT : 0 < pT)
    (hpF : 0 < pF) (hGs : 0 < Gs) (eLams : Lams = rs * pF - pT)
    (eetas : etas = (ks + rs) * pF - pT) (ebcs : bcs = 2 * rs * etas / ks) :
    etas * bcs - 2 * rs * pF ^ 2 * (ks + etas * Gs) / (1 + pF * Gs) = Lams * (bcs + 2 * rs * pF / (1 + pF * Gs)) := by
  subst ebcs eetas eLams
  field_simp
  ring

end TopPlaneWidthAndAdatomExchange
